import Mathlib

/-!
# Dividing counting time between a fluorescence peak and its background

A detector channel counts first at the peak setting of a copper Kα line and then at a background setting, within a fixed total counting time T. Counts are Poisson distributed, the two periods are independent, their lengths are fixed beforehand, and no events are lost. The background under the peak has the same mean rate as at the background setting. The net rate is estimated as the difference of the two measured rates, with variance V.

Here p is the gross mean rate at the peak setting (line plus background), q is the mean rate at the background setting, and x is the fraction of T spent at the peak setting, with 0 < x < 1 in the measurement. The expression p/x + q/(1 − x) is the product T·V.
-/

open Real

namespace DividingCountingTimeBetweenAFluorescence

/-- The total counting time multiplied by the variance of the net rate equals (√p + √q)² plus the term (√p(1 − x) − √q x)² / (x(1 − x)), which contains all the dependence on the split. -/
theorem time_times_variance_eq_sq_add_split_term (x p q : ℝ) (hx : 0 < x) (hp : 0 < p) (hq : 0 < q) (hne : 1 - x ≠ 0)
    (hne1 : x * (1 - x) ≠ 0) :
    p / x + q / (1 - x) = (√p + √q) ^ 2 + (√p * (1 - x) - √q * x) ^ 2 / (x * (1 - x)) := by
  grind

/-- At the peak fraction x = √p/(√p + √q), the derivative with respect to x of the total counting time multiplied by the variance of the net rate is zero. -/
theorem variance_stationary_at_square_root_split (p q : ℝ) (hp : 0 < p) (hq : 0 < q) (hne : 1 - √p / (√p + √q) ≠ 0) :
    deriv (fun x ↦ p / x + q / (1 - x)) (√p / (√p + √q)) = 0 := by
  have hder : HasDerivAt (fun x ↦ p / x + q / (1 - x)) _ (√p / (√p + √q)) :=
    ((hasDerivAt_const _ p).fun_div (hasDerivAt_id' _) (by positivity)).fun_add ((hasDerivAt_const _ q).fun_div ((hasDerivAt_id' _).const_sub 1) (by positivity))
  rw [hder.deriv]
  grind

/-- The difference between T·V at peak fraction x and its value 2(p + q) for equal counting times, multiplied by x(1 − x), factors into (2x − 1)((p + q)x − p). -/
theorem variance_difference_from_equal_times_factored (x p q : ℝ) (hx : 0 < x) (hp : 0 < p) (hq : 0 < q) (hne : 1 - x ≠ 0) :
    x * (1 - x) * (p / x + q / (1 - x) - 2 * (p + q)) = (2 * x - 1) * ((p + q) * x - p) := by
  field_simp
  ring

end DividingCountingTimeBetweenAFluorescence
